import Mathlib

/-!
# Clock reconstruction of carbon on Ni(100): top-layer distances and the thermal limit of the diffraction peak

In a clock reconstruction model of carbon on Ni(100), aa is the unreconstructed metal spacing, and positions are fractional coordinates in a square cell of side 2·aa. Carbon sits over the hollows (0,0) and (1/2,1/2). Top-layer metal atoms move by the distance dd, from (1/4,1/4) to ((1−t)/4,(1+t)/4) and likewise for its fourfold images. Here t = √2·dd/aa, and the model has 0 < t < 1.

The root-mean-square thermal displacement along one axis is ss, and η = dd/(√2·ss). Assume single scattering and Gaussian thermal displacements. At fixed odd h, diffraction spots (h,k) with even k then have an intensity proportional to sin²q·exp(−q²/η²), with q = π·t·k/2, once the squared atomic amplitude is divided out. For continuous k the first maximum obeys q·tan q = η², so q ≈ η for small η.
-/

open Real

namespace ClockReconstructionOfCarbonOnNi

/-- The squared distance from the unreconstructed site (1/4,1/4) to the displaced metal atom at ((1−t)/4,(1+t)/4) is (aa·t/√2)². -/
theorem metal_atom_displacement_squared (aa t : ℝ) (haa : 0 < aa) (ht : 0 < t) :
    (2 * aa) ^ 2 * (((1 - t) / 4 - 1 / 4) ^ 2 + ((1 + t) / 4 - 1 / 4) ^ 2) = (aa * t / √2) ^ 2 := by
  field_simp
  rw [Real.sq_sqrt (by positivity)]
  ring

/-- The edge of a carbon-centred metal square, joining the atom at ((1−t)/4,(1+t)/4) to its quarter-turn image at ((1+t)/4,−(1−t)/4), has squared length aa²·(1+t²). -/
theorem carbon_centred_square_edge_squared (aa t : ℝ) (haa : 0 < aa) (ht : 0 < t) :
    (2 * aa) ^ 2 * (((1 - t) / 4 - (1 + t) / 4) ^ 2 + ((1 + t) / 4 + (1 - t) / 4) ^ 2) = aa ^ 2 * (1 + t ^ 2) := by
  ring

/-- The metal atoms at ((1+t)/4,−(1−t)/4) and (1−(1+t)/4,(1−t)/4), which span the short diagonal of the rhombus around the empty hollow (1/2,0), have squared distance 2·aa²·(1−t)². -/
theorem empty_hollow_short_diagonal_squared (aa t : ℝ) (haa : 0 < aa) (ht : 0 < t) :
    (2 * aa) ^ 2 * ((1 - (1 + t) / 4 - (1 + t) / 4) ^ 2 + ((1 - t) / 4 + (1 - t) / 4) ^ 2) = 2 * aa ^ 2 * (1 - t) ^ 2 := by
  ring

/-- The diffraction order k = 2η/(π·t), which corresponds to q = η, equals aa/(π·ss), whatever the static displacement dd > 0. -/
theorem diffraction_order_at_q_eq_eta_independent_of_static_displacement (aa ss dd : ℝ) (haa : 0 < aa) (hss : 0 < ss) (hdd : 0 < dd) :
    2 * (dd / (√2 * ss)) / (π * √2 * dd / aa) = aa / (π * ss) := by
  grind

end ClockReconstructionOfCarbonOnNi
